import Mathlib

/-!
# Centroid shift of the 5d configuration by ligand polarisation: two algebraic steps

An ion with one electron outside a rigid spherical core, such as Ce³⁺, is surrounded by polarisable anions. The anions do not overlap the electron, and their mutually independent induced dipoles follow it instantly. Each anion lowers a configuration's mean energy (centroid) through the squared electric field at its centre. The electron's own squared field is proportional to the inverse fourth power of the electron–anion distance, which is averaged over the electron's directions.

Let r be the electron's distance from the nucleus and R the anion's, with r < R physically. In the first theorem, Rr is R and x is r/R, so x * Rr is r. In the second, x is instead r²/R², so 1/(1 − x)² is the angular average divided by its value 1/R⁴ at r = 0.
-/

open Real

namespace CentroidShiftOfTheDConfiguration

/-- For R > 0 and r = xR with x > 0 and r ≠ R, the expression [1/(R − r)² − 1/(R + r)²]/(4Rr), which results from the angular integration of the inverse fourth power of the electron–anion distance, equals 1/(R² − r²)². -/
theorem angular_average_closed_form (Rr x : ℝ) (hRr : 0 < Rr) (hx : 0 < x) (hne : (Rr - x * Rr) ^ 2 ≠ 0)
    (hne1 : (Rr ^ 2 - (x * Rr) ^ 2) ^ 2 ≠ 0) :
    (1 / (Rr - x * Rr) ^ 2 - 1 / (Rr + x * Rr) ^ 2) / (4 * Rr * x * Rr) = 1 / (Rr ^ 2 - (x * Rr) ^ 2) ^ 2 := by
  grind

/-- For x = r²/R² with x > 0 and x ≠ 1, the scaled angular average less its value at r = 0, namely 1/(1 − x)² − 1, equals the leading term 2x multiplied by 1 + η, where η = x(3 − 2x)/(2(1 − x)²). -/
theorem angular_average_leading_term_and_remainder (x : ℝ) (hx : 0 < x) (hne : (1 - x) ^ 2 ≠ 0) (hne1 : 2 * (1 - x) ^ 2 ≠ 0) :
    1 / (1 - x) ^ 2 - 1 = 2 * x * (1 + x * (3 - 2 * x) / (2 * (1 - x) ^ 2)) := by
  grind

end CentroidShiftOfTheDConfiguration
